import Mathlib

/-!
# Iron balance and charge balance in iron-deficient magnetite

Magnetite with a deficit of iron has the formula Fe₃₋ₓO₄. Oxygen is counted as O²⁻ and every iron ion as either Fe²⁺ or Fe³⁺, and the crystal is electrically neutral. The symbol x is the number of iron ions missing per formula unit, relative to Fe₃O₄, and is taken as positive. Per formula unit there are 1 − 3x ions Fe²⁺ and 2 + 2x ions Fe³⁺. The four oxide ions carry a total charge of −8 in units of the elementary charge, so the iron ions must carry +8.
-/

open Real

namespace IronBalanceAndChargeBalanceIn

/-- The 1 − 3x ions Fe²⁺ and the 2 + 2x ions Fe³⁺ add up to 3 − x, the iron content of one formula unit. -/
theorem iron_ion_numbers_add_to_iron_content (x : ℝ) (hx : 0 < x) :
    1 - 3 * x + (2 + 2 * x) = 3 - x := by
  ring

/-- With 1 − 3x ions Fe²⁺ and 2 + 2x ions Fe³⁺ per formula unit, the total charge of the iron is +8 elementary charges. -/
theorem total_iron_charge_eq_eight (x : ℝ) (hx : 0 < x) :
    2 * (1 - 3 * x) + 3 * (2 + 2 * x) = 8 := by
  ring

end IronBalanceAndChargeBalanceIn
